import Mathlib

/-!
# Central-difference pressure and the sampling factor of a parabolic fit to E(V)

A crystal has equilibrium volume Vs and bulk modulus Bs, and gs = 1 + B′, where B′ is the pressure derivative of the bulk modulus at equilibrium. With strain u = (V − Vs)/Vs, its noise-free energy above the minimum is taken to fifth order: E = Bs·Vs·f(u), f(u) = u²/2 − gs·u³/6 + k4·u⁴/24 + k5·u⁵/120. Thus k4 and k5 are the fourth and fifth derivatives of f with respect to u at u = 0.

Pcd = −[E(Vs(1 + x)) − E(Vs(1 − x))]/(2·Vs·x) is the central-difference pressure at Vs with relative volume step x. The true pressure there is zero.

A least-squares parabola through n equally spaced volumes spanning −w ≤ u ≤ w, ends included, overestimates Vs by the fraction Kn·gs·w²/10 at leading order. The factor Kn = (3n² − 7)/[3(n − 1)²] is taken as given here.
-/

open Real

namespace CentralDifferencePressureAndTheSampling

/-- For the fifth-order energy curve, the central-difference pressure at the equilibrium volume with relative step x is Bs·gs·x²/6 − Bs·k5·x⁴/120, independent of k4. -/
theorem central_difference_pressure_at_equilibrium (k4 k5 x gs Bs Vs Pcd : ℝ) (hx : 0 < x) (hgs : 0 < gs) (hBs : 0 < Bs) (hVs : 0 < Vs)
    (ePcd : Pcd = (-(Bs * Vs * ((Vs * (1 + x) / Vs - 1) ^ 2 / 2 - gs * (Vs * (1 + x) / Vs - 1) ^ 3 / 6 + k4 * (Vs * (1 + x) / Vs - 1) ^ 4 / 24 + k5 * (Vs * (1 + x) / Vs - 1) ^ 5 / 120) - Bs * Vs * ((Vs * (1 - x) / Vs - 1) ^ 2 / 2 - gs * (Vs * (1 - x) / Vs - 1) ^ 3 / 6 + k4 * (Vs * (1 - x) / Vs - 1) ^ 4 / 24 + k5 * (Vs * (1 - x) / Vs - 1) ^ 5 / 120))) / (2 * Vs * x)) :
    Pcd = Bs * gs * x ^ 2 / 6 - Bs * k5 * x ^ 4 / 120 := by
  subst ePcd
  field_simp
  ring

/-- The factor Kn = (3n² − 7)/[3(n − 1)²] in the leading volume bias of a parabola fitted to n equally spaced volumes equals 1 + 2(3n − 5)/[3(n − 1)²]. -/
theorem parabola_bias_factor_eq_one_plus_correction (n Kn : ℝ) (hn : 0 < n) (hne : 3 * (n - 1) ^ 2 ≠ 0)
    (eKn : Kn = (3 * n ^ 2 - 7) / (3 * (n - 1) ^ 2)) :
    Kn = 1 + 2 * (3 * n - 5) / (3 * (n - 1) ^ 2) := by
  subst eKn
  grind

end CentralDifferencePressureAndTheSampling
